import Mathlib

/-!
# Solvent retained in a resist film: Flory–Huggins isotherm and heat of desorption

A uniform polymer film is in equilibrium with ideal solvent vapour; volumes are additive. It holds n moles of solvent and m moles of chains. Ns is the chain-to-solvent molar volume ratio, ep = 1/Ns, and k is the composition-independent Flory–Huggins parameter χ. The solvent volume fraction is φ = n/(n + Ns·m), called u when it is the variable.

The free energy of mixing is ΔG/RT = n ln φ + m ln(1 − φ) + k·n(1 − φ). At equilibrium its derivative in n equals ln a, the activity a being the solvent's partial pressure over its saturation pressure.

The saturation pressure follows the Clausius–Clapeyron law with constant molar heat of vaporisation Ls; Rs is the gas constant R. With temperature T, χ = χ₀ + Bs(1/T − 1/T₀). For long chains (ep = 0), the molar heat of desorption is q = Ls − Rs·Bs(1 − u)², with dry limit q_H = Ls − Rs·Bs.
-/

open Real

namespace SolventRetainedInAResistFilm

/-- At a fixed amount of polymer, the derivative of the solvent volume fraction φ with respect to the amount of solvent n is φ(1 − φ)/n. -/
theorem volume_fraction_deriv_solvent_amount (n m Ns : ℝ) (hn : 0 < n) (hm : 0 < m) (hNs : 0 < Ns) :
    deriv (fun n ↦ n / (n + Ns * m)) n = n / (n + Ns * m) * (1 - n / (n + Ns * m)) / n := by
  have hder : HasDerivAt (fun n ↦ n / (n + Ns * m)) _ n :=
    (hasDerivAt_id' _).fun_div ((hasDerivAt_id' _).add_const (Ns * m)) (by positivity)
  rw [hder.deriv]
  field_simp

/-- For positive n, m, Ns and k, the derivative of the Flory–Huggins free energy of mixing ΔG/RT with respect to n at fixed m, which is the solvent's chemical potential relative to the pure liquid in units of RT, is ln φ + (1 − 1/Ns)(1 − φ) + k(1 − φ)². -/
theorem mixing_free_energy_deriv_solvent_amount (n m Ns k : ℝ) (hn : 0 < n) (hm : 0 < m) (hNs : 0 < Ns) (hk : 0 < k) :
    deriv (fun n ↦ n * log (n / (n + Ns * m)) + m * log (Ns * m / (n + Ns * m)) + k * n * Ns * m / (n + Ns * m)) n = log (n / (n + Ns * m)) + (1 - 1 / Ns) * (1 - n / (n + Ns * m)) + k * (1 - n / (n + Ns * m)) ^ 2 := by
  have hder : HasDerivAt (fun n ↦ n * log (n / (n + Ns * m)) + m * log (Ns * m / (n + Ns * m)) + k * n * Ns * m / (n + Ns * m)) _ n :=
    (((hasDerivAt_id' _).fun_mul (((hasDerivAt_id' _).fun_div ((hasDerivAt_id' _).add_const (Ns * m)) (by positivity)).log (by positivity))).fun_add ((((hasDerivAt_const _ (Ns * m)).fun_div ((hasDerivAt_id' _).add_const (Ns * m)) (by positivity)).log (by positivity)).const_mul m)).fun_add (((((hasDerivAt_id' _).const_mul k).mul_const Ns).mul_const m).fun_div ((hasDerivAt_id' _).add_const (Ns * m)) (by positivity))
  rw [hder.deriv]
  field_simp
  ring

/-- For positive k, ep and u, the isotherm ln a = ln u + (1 − ep)(1 − u) + k(1 − u)² has the logarithmic slope u·d(ln a)/du = (1 − u)(1 − 2k·u) + ep·u. -/
theorem isotherm_logarithmic_slope (k ep u : ℝ) (hk : 0 < k) (hep : 0 < ep) (hu : 0 < u) :
    u * deriv (fun u ↦ log u + (1 - ep) * (1 - u) + k * (1 - u) ^ 2) u = (1 - u) * (1 - 2 * k * u) + ep * u := by
  have hder : HasDerivAt (fun u ↦ log u + (1 - ep) * (1 - u) + k * (1 - u) ^ 2) _ u :=
    (((hasDerivAt_id' _).log (by positivity)).fun_add (((hasDerivAt_id' _).const_sub 1).const_mul (1 - ep))).fun_add ((((hasDerivAt_id' _).const_sub 1).fun_pow 2).const_mul k)
  rw [hder.deriv]
  field_simp
  ring

/-- For positive Ls, Bs, Rs and u with u ≠ 1, the heat of desorption q divided by the polymer volume fraction 1 − u, minus the dry limit q_H, equals u·(Ls/(1 − u) + Rs·Bs). -/
theorem desorption_heat_over_polymer_fraction_sub_dry_limit (Ls Bs Rs u : ℝ) (hLs : 0 < Ls) (hBs : 0 < Bs) (hRs : 0 < Rs) (hu : 0 < u)
    (hne : 1 - u ≠ 0) :
    (Ls - Rs * Bs * (1 - u) ^ 2) / (1 - u) - (Ls - Rs * Bs) = u * (Ls / (1 - u) + Rs * Bs) := by
  field_simp
  ring

end SolventRetainedInAResistFilm
